import Mathlib

/-!
# Self-consistent response and on-site Hubbard correction of a two-site model

Two electrons occupy two equivalent sites, one orbital each, in a spin-restricted mean-field model at zero temperature. The hopping matrix element is −t. The transferred occupation m gives site occupations 1 + m and 1 − m, so each spin has occupation (1 ± m)/2. The parameter w = f − v is the on-site interaction kernel f minus the intersite kernel v.

A probe adds the energy αᵢ to each electron on site i. The self-consistency relation α₁ − α₂ = −2tm/√(1 − m²) − 2wm is taken as given. The reciprocal of its derivative with respect to m at m = 0 is the self-consistent response χ₁₁ of the occupation of site 1 to α₁.

EU is the on-site Hubbard correction with parameter U: U/2 times the sum of n(1 − n) over both sites and both spins, n being the occupation per site and spin.
-/

open Real

namespace SelfConsistentResponseAndOnSite

/-- For t > 0 and w > 0, the derivative of the probe difference −2tm/√(1 − m²) − 2wm with respect to m at m = 0, assumed nonzero, has the reciprocal −1/(2t + 2w). -/
theorem self_consistent_response_from_probe_slope (t w : ℝ) (ht : 0 < t) (hw : 0 < w)
    (hne : deriv (fun m ↦ (-2) * t * m / √(1 - m ^ 2) - 2 * w * m) 0 ≠ 0)
    (hne1 : √(1 - 0 ^ 2) ≠ 0) :
    1 / deriv (fun m ↦ (-2) * t * m / √(1 - m ^ 2) - 2 * w * m) 0 = (-1) / (2 * t + 2 * w) := by
  have hder : HasDerivAt (fun m ↦ (-2) * t * m / √(1 - m ^ 2) - 2 * w * m) _ 0 :=
    (((hasDerivAt_id' _).const_mul ((-2) * t)).fun_div ((((hasDerivAt_id' _).fun_pow 2).const_sub 1).sqrt (by positivity)) (by positivity)).fun_sub ((hasDerivAt_id' _).const_mul (2 * w))
  rw [hder.deriv]
  grind

/-- For U > 0 and m > 0, the on-site Hubbard correction with occupations (1 + m)/2 and (1 − m)/2 per spin on the two sites equals U(1 − m²)/2. -/
theorem hubbard_correction_in_terms_of_transferred_occupation (U m EU : ℝ) (hU : 0 < U) (hm : 0 < m)
    (eEU : EU = U / 2 * 2 * ((1 + m) / 2 * (1 - (1 + m) / 2) + (1 - m) / 2 * (1 - (1 - m) / 2))) :
    EU = U * (1 - m ^ 2) / 2 := by
  subst eEU
  ring

end SelfConsistentResponseAndOnSite
